import Mathlib

/-!
# HfO₂/SiO₂ etch selectivity in HF/HCl with Debye–Hückel screening

HfO₂ and SiO₂ etch in aqueous HF/HCl at rates aS·[HF] and bS·[HF] + cS·[HF₂⁻], with constant coefficients; the selectivity is their ratio. The concentrations are mA or mS (free HF), fA or fS (F⁻), yA or yS (HF₂⁻), and hA or hS (H⁺). FS and CS are the concentrations of HF and fully dissociated HCl put in. Ions share the activity coefficient gS; neutral HF has coefficient 1. Mass action gives the dissociation constant KaS = gS²[H⁺][F⁻]/[HF] and formation constant K2S = [HF₂⁻]/([HF][F⁻]).

Debye–Hückel theory gives u = −2 ln gS = ℓκ/(1+κd), with Bjerrum length ℓ, distance of closest approach d and inverse screening length κ ∝ √[H⁺]. In the theorem differentiating with respect to hA, lam = ℓκ/√hA and dd = dκ/√hA, both constants. In the last theorem, lam = ℓ, dd = d and kk = κ.
-/

open Real

namespace HfoSioEtchSelectivityInHf

/-- Under the mass-action laws, the HfO₂/SiO₂ selectivity equals (aS/bS)/(1 + (cS/bS)·K2S·[F⁻]). -/
theorem selectivity_in_terms_of_fluoride (aS bS cS mA hA KaS K2S gS fA yA : ℝ) (haS : 0 < aS) (hbS : 0 < bS) (hcS : 0 < cS)
    (hmA : 0 < mA) (hhA : 0 < hA) (hKaS : 0 < KaS) (hK2S : 0 < K2S) (hgS : 0 < gS)
    (efA : fA = KaS * mA / (gS ^ 2 * hA)) (eyA : yA = K2S * mA * fA) :
    aS * mA / (bS * mA + cS * yA) = aS / bS / (1 + cS / bS * K2S * fA) := by
  subst eyA efA
  field_simp

/-- Under the mass-action laws with ionic activity coefficient gS, the selectivity equals (aS/bS)/(1 + (cS/bS)·K2S·KaS·[HF]/(gS²·[H⁺])), where [HF] is the free acid. -/
theorem selectivity_with_activity_coefficient (aS bS cS mA hA KaS K2S gS fA yA : ℝ) (haS : 0 < aS) (hbS : 0 < bS) (hcS : 0 < cS)
    (hmA : 0 < mA) (hhA : 0 < hA) (hKaS : 0 < KaS) (hK2S : 0 < K2S) (hgS : 0 < gS)
    (efA : fA = KaS * mA / (gS ^ 2 * hA)) (eyA : yA = K2S * mA * fA) :
    aS * mA / (bS * mA + cS * yA) = aS / bS / (1 + cS / bS * K2S * KaS * mA / (gS ^ 2 * hA)) := by
  subst eyA efA
  field_simp

/-- Given electroneutrality, [H⁺] = CS + [F⁻] + [HF₂⁻], the ionic strength ([H⁺] + CS + [F⁻] + [HF₂⁻])/2 equals [H⁺]. -/
theorem ionic_strength_eq_proton_concentration (K2S fS CS FS mS yS hS : ℝ) (hK2S : 0 < K2S) (hfS : 0 < fS) (hCS : 0 < CS) (hFS : 0 < FS)
    (emS : mS = (FS - fS) / (1 + 2 * K2S * fS)) (eyS : yS = K2S * mS * fS)
    (ehS : hS = CS + fS + yS) :
    (hS + CS + fS + yS) / 2 = hS := by
  subst ehS eyS emS
  ring

/-- The concentrations [HF] = (FS − [F⁻])/(1 + 2·K2S·[F⁻]) and [HF₂⁻] = K2S·[HF]·[F⁻] satisfy the fluorine balance [HF] + [F⁻] + 2[HF₂⁻] = FS. -/
theorem free_hf_formula_satisfies_fluorine_balance (K2S fS FS mS yS : ℝ) (hK2S : 0 < K2S) (hfS : 0 < fS) (hFS : 0 < FS)
    (emS : mS = (FS - fS) / (1 + 2 * K2S * fS)) (eyS : yS = K2S * mS * fS) :
    mS + fS + 2 * yS = FS := by
  subst eyS emS
  field_simp
  ring

/-- At fixed FS and K2S, the free acid obeys d ln[HF]/d ln[F⁻] = −([F⁻] + 2[HF₂⁻])/([HF] + 2[HF₂⁻]). The left side is written as ([F⁻]/[HF])·d[HF]/d[F⁻]. -/
theorem dlog_free_hf_dlog_fluoride (K2S fS FS mS yS : ℝ) (hK2S : 0 < K2S) (hfS : 0 < fS) (hFS : 0 < FS) (hne : mS ≠ 0)
    (hne1 : mS + 2 * yS ≠ 0) (emS : mS = (FS - fS) / (1 + 2 * K2S * fS))
    (eyS : yS = K2S * mS * fS) :
    fS * deriv (fun fS ↦ (FS - fS) / (1 + 2 * K2S * fS)) fS / mS = (-(fS + 2 * yS)) / (mS + 2 * yS) := by
  subst eyS emS
  have hder : HasDerivAt (fun fS ↦ (FS - fS) / (1 + 2 * K2S * fS)) _ fS :=
    ((hasDerivAt_id' _).const_sub FS).fun_div (((hasDerivAt_id' _).const_mul (2 * K2S)).const_add 1) (by positivity)
  rw [hder.deriv]
  field_simp
  ring

/-- With u = lam·√hA/(1 + dd·√hA), the derivative of u − ln hA with respect to ln hA, written as hA times the derivative with respect to hA, equals −1 + lam·√hA/(2(1 + dd·√hA)²). In terms of κ, this value is −1 + ℓκ/(2(1 + κd)²). -/
theorem deriv_screening_exponent_sub_log_proton_wrt_log_proton (dd lam hA : ℝ) (hdd : 0 < dd) (hlam : 0 < lam) (hhA : 0 < hA) :
    hA * deriv (fun hA ↦ lam * √hA / (1 + dd * √hA) - log hA) hA = (-1) + lam * √hA / (2 * (1 + dd * √hA) ^ 2) := by
  have hder : HasDerivAt (fun hA ↦ lam * √hA / (1 + dd * √hA) - log hA) _ hA :=
    ((((hasDerivAt_id' _).sqrt (by positivity)).const_mul lam).fun_div ((((hasDerivAt_id' _).sqrt (by positivity)).const_mul dd).const_add 1) (by positivity)).fun_sub ((hasDerivAt_id' _).log (by positivity))
  rw [hder.deriv]
  grind

/-- For positive ℓ, d and κ, the difference between ℓ/(8d) and the screening term ℓκ/(2(1 + κd)²) equals ℓ(1 − κd)²/(8d(1 + κd)²). -/
theorem screening_slope_gap_eq_weighted_square (kk dd lam : ℝ) (hkk : 0 < kk) (hdd : 0 < dd) (hlam : 0 < lam) :
    lam / (8 * dd) - lam * kk / (2 * (1 + kk * dd) ^ 2) = lam * (1 - kk * dd) ^ 2 / (8 * dd * (1 + kk * dd) ^ 2) := by
  field_simp
  ring

end HfoSioEtchSelectivityInHf
